import Mathlib

/-!
# Maxwell-stress strain of an electroded dielectric film

A homogeneous, isotropic, linearly elastic dielectric film lies between two electrodes. The field between them is uniform, fringe fields are neglected, and strains are small. Except where rigid plates are named, the electrodes are compliant and the film is free of external mechanical forces.

A and d are the area and thickness of the unstrained film, ep is its absolute permittivity at zero strain, and Vs is the voltage at zero strain, so the field there is Vs/d. x1 is a normal strain in the plane and x3 the strain across the thickness, both positive for extension. Where the permittivity varies with x3, it is ep·(1 + k·x3). Y is Young's modulus, nu the Poisson ratio, lame the first Lamé parameter and shearmod the shear modulus. p stands for ep·(Vs/d)², twice the electrostatic energy density.
-/

open Real

namespace MaxwellStressStrainOfAnElectroded

/-- At fixed voltage, the derivative of half the capacitance times the voltage squared with respect to x1, taken at zero strain and divided by the film volume, is ep·(Vs/d)²/2. This is the elastic stress in the plane, a tension. -/
theorem in_plane_stress_at_fixed_voltage (ep A d Vs : ℝ) (hep : 0 < ep) (hA : 0 < A) (hd : 0 < d) (hVs : 0 < Vs)
    (hne : d * (1 + 0) ≠ 0) :
    deriv (fun x1 ↦ ep * A * (1 + x1) * (1 + 0) / (d * (1 + 0)) * Vs ^ 2 / 2) 0 / (A * d) = ep * (Vs / d) ^ 2 / 2 := by
  have hder : HasDerivAt (fun x1 ↦ ep * A * (1 + x1) * (1 + 0) / (d * (1 + 0)) * Vs ^ 2 / 2) _ 0 :=
    ((((((hasDerivAt_id' _).const_add 1).const_mul (ep * A)).mul_const (1 + 0)).div_const (d * (1 + 0))).mul_const (Vs ^ 2)).div_const 2
  rw [hder.deriv]
  field_simp

/-- At fixed voltage, the same derivative taken with respect to x3 gives −ep·(Vs/d)²/2. This is the elastic stress across the film, a compression. -/
theorem thickness_stress_at_fixed_voltage (ep A d Vs : ℝ) (hep : 0 < ep) (hA : 0 < A) (hd : 0 < d) (hVs : 0 < Vs)
    (hne : d * (1 + 0) ≠ 0) :
    deriv (fun x3 ↦ ep * A * (1 + 0) * (1 + 0) / (d * (1 + x3)) * Vs ^ 2 / 2) 0 / (A * d) = (-ep) * (Vs / d) ^ 2 / 2 := by
  have hder : HasDerivAt (fun x3 ↦ ep * A * (1 + 0) * (1 + 0) / (d * (1 + x3)) * Vs ^ 2 / 2) _ 0 :=
    (((hasDerivAt_const _ (ep * A * (1 + 0) * (1 + 0))).fun_div (((hasDerivAt_id' _).const_add 1).const_mul d) (by positivity)).mul_const (Vs ^ 2)).div_const 2
  rw [hder.deriv]
  field_simp
  ring

/-- At fixed charge ep·A·Vs/d, the derivative of the capacitor energy with respect to x1 at zero strain, per film volume, is −ep·(Vs/d)²/2. -/
theorem capacitor_energy_slope_in_plane_at_fixed_charge (ep A d Vs : ℝ) (hep : 0 < ep) (hA : 0 < A) (hd : 0 < d) (hVs : 0 < Vs)
    (hne : 2 * (ep * A * (1 + 0) * (1 + 0) / (d * (1 + 0))) ≠ 0) (hne1 : d * (1 + 0) ≠ 0) :
    deriv (fun x1 ↦ (ep * A * Vs / d) ^ 2 / (2 * (ep * A * (1 + x1) * (1 + 0) / (d * (1 + 0))))) 0 / (A * d) = (-ep) * (Vs / d) ^ 2 / 2 := by
  have hder : HasDerivAt (fun x1 ↦ (ep * A * Vs / d) ^ 2 / (2 * (ep * A * (1 + x1) * (1 + 0) / (d * (1 + 0))))) _ 0 :=
    (hasDerivAt_const _ ((ep * A * Vs / d) ^ 2)).fun_div ((((((hasDerivAt_id' _).const_add 1).const_mul (ep * A)).mul_const (1 + 0)).div_const (d * (1 + 0))).const_mul 2) (by positivity)
  rw [hder.deriv]
  field_simp
  ring

/-- At fixed charge ep·A·Vs/d, the derivative of the capacitor energy with respect to x3 at zero strain, per film volume, is +ep·(Vs/d)²/2. -/
theorem capacitor_energy_slope_across_film_at_fixed_charge (ep A d Vs : ℝ) (hep : 0 < ep) (hA : 0 < A) (hd : 0 < d) (hVs : 0 < Vs)
    (hne : 2 * (ep * A * (1 + 0) * (1 + 0) / (d * (1 + 0))) ≠ 0) (hne1 : d * (1 + 0) ≠ 0) :
    deriv (fun x3 ↦ (ep * A * Vs / d) ^ 2 / (2 * (ep * A * (1 + 0) * (1 + 0) / (d * (1 + x3))))) 0 / (A * d) = ep * (Vs / d) ^ 2 / 2 := by
  have hder : HasDerivAt (fun x3 ↦ (ep * A * Vs / d) ^ 2 / (2 * (ep * A * (1 + 0) * (1 + 0) / (d * (1 + x3))))) _ 0 :=
    (hasDerivAt_const _ ((ep * A * Vs / d) ^ 2)).fun_div (((hasDerivAt_const _ (ep * A * (1 + 0) * (1 + 0))).fun_div (((hasDerivAt_id' _).const_add 1).const_mul d) (by positivity)).const_mul 2) (by positivity)
  rw [hder.deriv]
  field_simp
  ring

/-- If the permittivity is ep·(1 + k·x3) with positive k, the elastic stress across the film at fixed voltage, evaluated at zero strain, is −ep·(Vs/d)²/2 plus the further term ep·k·(Vs/d)²/2. -/
theorem thickness_stress_with_strain_dependent_permittivity (ep A d Vs k : ℝ) (hep : 0 < ep) (hA : 0 < A) (hd : 0 < d) (hVs : 0 < Vs) (hk : 0 < k)
    (hne : d * (1 + 0) ≠ 0) :
    deriv (fun x3 ↦ (1 + k * x3) * (ep * A * (1 + 0) * (1 + 0) / (d * (1 + x3))) * Vs ^ 2 / 2) 0 / (A * d) = (-ep) * (Vs / d) ^ 2 / 2 + ep * k * (Vs / d) ^ 2 / 2 := by
  have hder : HasDerivAt (fun x3 ↦ (1 + k * x3) * (ep * A * (1 + 0) * (1 + 0) / (d * (1 + x3))) * Vs ^ 2 / 2) _ 0 :=
    (((((hasDerivAt_id' _).const_mul k).const_add 1).fun_mul ((hasDerivAt_const _ (ep * A * (1 + 0) * (1 + 0))).fun_div (((hasDerivAt_id' _).const_add 1).const_mul d) (by positivity))).mul_const (Vs ^ 2)).div_const 2
  rw [hder.deriv]
  field_simp
  ring

/-- Two in-plane strains of p/(2Y) and a thickness strain of −(1 + 2·nu)·p/(2Y) add up to (1 − 2·nu)·p/(2Y), the first-order relative volume change of the free film. -/
theorem volume_change_of_free_film (Y p nu : ℝ) (hY : 0 < Y) (hp : 0 < p) (hnu : 0 < nu) :
    p / (2 * Y) + p / (2 * Y) - (1 + 2 * nu) * p / (2 * Y) = (1 - 2 * nu) * p / (2 * Y) := by
  ring

/-- For a film glued to rigid plates, the thickness strain −p·(1 + nu)·(1 − 2·nu)/(2Y·(1 − nu)) multiplied by the modulus lame + 2·shearmod gives the normal stress −p/2. -/
theorem glued_film_strain_gives_normal_stress (Y p nu lame shearmod : ℝ) (hY : 0 < Y) (hp : 0 < p) (hnu : 0 < nu)
    (hne : (1 + nu) * (1 - 2 * nu) ≠ 0) (hne1 : 1 - nu ≠ 0)
    (elame : lame = Y * nu / ((1 + nu) * (1 - 2 * nu)))
    (eshearmod : shearmod = Y / (2 * (1 + nu))) :
    (lame + 2 * shearmod) * ((-p) / (2 * Y) * (1 + nu) * (1 - 2 * nu) / (1 - nu)) = (-p) / 2 := by
  subst eshearmod elame
  grind

end MaxwellStressStrainOfAnElectroded
